import Mathlib

/-!
# K⁺ in a hollandite tunnel: open exclusion process with nearest-neighbour repulsion

K⁺ ions in a hollandite tunnel are modelled as an open symmetric exclusion process on Ls sites, with hop rate 1 and no electric field. Ions enter and leave site 1 at rates α, γ, and site Ls at rates δ, β. The reservoir densities are ra = α/(α+γ) and rb = δ/(β+δ), the mouth resistances aa = 1/(α+γ) and bb = 1/(β+δ), the total resistance Nn = Ls+aa+bb−1; xs is a site's index. Without repulsion the steady current is J₀ = (ra−rb)/Nn.

A nearest-neighbour repulsion V, with unchanged saddle energies, speeds up jumps away from an occupied neighbour by the factor 1+us, where us = exp(ε)−1 and ε = V/(k_BT). The steady current becomes J₀[1+κε+O(ε²)]. The occupations (0 or 1) of four consecutive sites are s0, s1, s2, s3. The repulsion-free pair probability and the general expression for κ are taken as given.
-/

open Real

namespace KInAHollanditeTunnelOpen

/-- The repulsion-free profile ra − (xs+aa−1)·J₀ at site xs equals the weighted mean of the reservoir densities ra and rb, with weights (Ls+bb−xs)/Nn and (xs−1+aa)/Nn. -/
theorem linear_profile_as_weighted_mean_of_reservoirs (aa bb xs ra rb Ls : ℝ) (haa : 0 < aa) (hbb : 0 < bb) (hxs : 0 < xs) (hra : 0 < ra)
    (hrb : 0 < rb) (hLs : 0 < Ls) (hne : Ls + aa + bb - 1 ≠ 0) :
    ra - (ra - rb) * (xs + aa - 1) / (Ls + aa + bb - 1) = (ra * (Ls + bb - xs) + rb * (xs - 1 + aa)) / (Ls + aa + bb - 1) := by
  field_simp
  ring

/-- With repulsion, the forward minus the backward hop rate across the bond between s1 and s2 equals h at the first of these sites minus h at the second. For a site with occupation n and neighbour occupations l and r, h = n + us·(l·n + n·r − l·n·r). -/
theorem bond_current_with_repulsion_is_a_difference (s0 s1 s2 s3 us : ℝ) (hus : 0 < us) :
    s1 * (1 - s2) * (1 + us * s0) - s2 * (1 - s1) * (1 + us * s3) = s1 + us * (s0 * s1 + s1 * s2 - s0 * s1 * s2) - (s2 + us * (s1 * s2 + s2 * s3 - s1 * s2 * s3)) := by
  ring

/-- The repulsion-free probability that sites i and i+1 are both occupied is given as ra² − ra·J₀·(2x+1) + (ra−rb)²x²/(Nn(Nn−1)), with x = i+aa−1. For the last two sites, x = Nn−bb−1, this expression equals rb² + rb·J₀·(2bb+1) + (ra−rb)²bb²/(Nn(Nn−1)). -/
theorem pair_probability_at_right_mouth (bb ra rb Nn : ℝ) (hbb : 0 < bb) (hra : 0 < ra) (hrb : 0 < rb) (hNn : 0 < Nn)
    (hne : Nn * (Nn - 1) ≠ 0) :
    ra ^ 2 - ra * (ra - rb) / Nn * (2 * (Nn - bb - 1) + 1) + (ra - rb) ^ 2 * (Nn - bb - 1) ^ 2 / (Nn * (Nn - 1)) = rb ^ 2 + rb * (ra - rb) / Nn * (2 * bb + 1) + (ra - rb) ^ 2 * bb ^ 2 / (Nn * (Nn - 1)) := by
  grind

/-- For equal mouths, bb = aa and Nn = Ls+2aa−1, the general expression for the coefficient κ of the relative first-order change in the current reduces to ra·rb + (Ls−2)(ra²+rb²)/Nn + aa²(ra−rb)²/(Nn(Nn−1)). -/
theorem first_order_current_coefficient_for_equal_mouths (aa ra rb Ls : ℝ) (haa : 0 < aa) (hra : 0 < ra) (hrb : 0 < rb) (hLs : 0 < Ls)
    (hne : Ls + 2 * aa - 1 ≠ 0) (hne1 : (Ls + 2 * aa - 1) * (Ls + 2 * aa - 2) ≠ 0) :
    ra ^ 2 + ra * rb + rb ^ 2 - (2 * aa + 1) * (ra ^ 2 + rb ^ 2) / (Ls + 2 * aa - 1) + (ra - rb) * (aa ^ 2 * ra - aa ^ 2 * rb) / ((Ls + 2 * aa - 1) * (Ls + 2 * aa - 2)) = ra * rb + (Ls - 2) * (ra ^ 2 + rb ^ 2) / (Ls + 2 * aa - 1) + aa ^ 2 * (ra - rb) ^ 2 / ((Ls + 2 * aa - 1) * (Ls + 2 * aa - 2)) := by
  field_simp
  ring

end KInAHollanditeTunnelOpen
